import Mathlib

/-!
# Kihara's corrections to viscosity and thermal conductivity in a power-law gas

A dilute monatomic classical gas has the repulsive pair potential V = K r⁻ⁿ. Its viscosity in the first Sonine approximation varies with temperature as Tˢ, where s = 1/2 + 2/n, and ep = 1 − s. The premise ep > 0 means n > 4, a repulsion harder than that of Maxwell molecules. R3 is the ratio Ω⁽²,³⁾/Ω⁽²,²⁾ of collision integrals, and R3 = 7/2 + ep is a premise. Dividing each integral by its rigid-sphere value turns this ratio into E* = R3/4, so 8 * R3 / 4 stands for 8E*. Kihara's formulas for the relative corrections to the one-polynomial transport coefficients are taken as given: (3/196)(8E* − 7)² for viscosity and (1/42)(8E* − 7)² for thermal conductivity.
-/

open Real

namespace KiharaSCorrectionsToViscosityAnd

/-- Kihara's relative correction to the viscosity, (3/196)(8E* − 7)², equals 3 ep²/49 in the power-law gas. -/
theorem kihara_viscosity_correction_eq (ep R3 : ℝ) (hep : 0 < ep) (eR3 : R3 = 7 / 2 + ep) :
    3 / 196 * (8 * R3 / 4 - 7) ^ 2 = 3 * ep ^ 2 / 49 := by
  subst eR3
  ring

/-- Kihara's relative correction to the thermal conductivity, (1/42)(8E* − 7)², equals 2 ep²/21 in the power-law gas. -/
theorem kihara_conductivity_correction_eq (ep R3 : ℝ) (hep : 0 < ep) (eR3 : R3 = 7 / 2 + ep) :
    1 / 42 * (8 * R3 / 4 - 7) ^ 2 = 2 * ep ^ 2 / 21 := by
  subst eR3
  ring

end KiharaSCorrectionsToViscosityAnd
